import Mathlib

/-!
# Moment ratio of one particle's energy in a finite isolated ideal gas

An isolated ideal gas of identical classical point particles in three dimensions has fixed total energy and is described by the microcanonical ensemble, with no other constraint. M is the number of particles, treated in the theorems as any positive real number. The theorems are algebraic identities between the following expressions, whose physical meaning is taken as given.

For the energy ε of one particle, the moment ratio ⟨ε²⟩/⟨ε⟩² is 5M/(3M + 2). For the Maxwell–Boltzmann distribution, which holds in the canonical ensemble, this ratio is 5/3. The canonical ensemble is a mixture of microcanonical ones in which the total energy E fluctuates with relative variance 2/(3M), so that ⟨E²⟩/⟨E⟩² = 1 + 2/(3M).
-/

open Real

namespace MomentRatioOfOneParticleS

/-- The isolated gas's moment ratio 5M/(3M + 2) minus one, which is the relative variance of one particle's energy, equals 2(M − 1)/(3M + 2). -/
theorem relative_variance_from_moment_ratio (M : ℝ) (hM : 0 < M) :
    5 * M / (3 * M + 2) - 1 = 2 * (M - 1) / (3 * M + 2) := by
  field_simp
  ring

/-- The isolated gas's moment ratio 5M/(3M + 2) lies below the Maxwell–Boltzmann value 5/3 by the fraction 2/(3M + 2) of that value. -/
theorem moment_ratio_relative_deficit_from_maxwell_boltzmann (M : ℝ) (hM : 0 < M) :
    5 * M / (3 * M + 2) = 5 / 3 * (1 - 2 / (3 * M + 2)) := by
  field_simp
  ring

/-- The isolated gas's moment ratio 5M/(3M + 2), multiplied by the canonical moment ratio 1 + 2/(3M) of the total energy, equals the Maxwell–Boltzmann value 5/3. -/
theorem moment_ratio_times_energy_fluctuation_factor_eq_five_thirds (M : ℝ) (hM : 0 < M) :
    5 * M / (3 * M + 2) * (1 + 2 / (3 * M)) = 5 / 3 := by
  field_simp

end MomentRatioOfOneParticleS
